import Mathlib

/-!
# Local exponent of the thermal donor formation rate in silicon

In a silicon crystal at fixed temperature, interstitial oxygen atoms form clusters by steps of one atom: O + O ⇌ O₂, O₂ + O ⇌ O₃, O₃ + O → O₄. O₄ is the thermal donor, and its dissociation is neglected. The concentration y of isolated oxygen atoms is treated as constant in time, on the premise that only a small part of the oxygen enters clusters.

Mass action gives the capture rates p3·y·[O₂] and p4·y·[O₃] and the dissociation rates q2·[O₂] and q3·[O₃]. Dimers form at a rate proportional to y². The rate constants do not depend on y. Del stands for q2·q3 + q2·p4·y + p3·p4·y².

With O₂ and O₃ in steady state, O₄ forms at a rate J. Its local exponent is n = d ln J/d ln y = 2 + q2·(2·q3 + p4·y)/Del. For q2 = q3 and p3 = p4, ep is the ratio q2/(p3·y).
-/

open Real

namespace LocalExponentOfTheThermalDonor

/-- The derivative of the local exponent n with respect to the oxygen concentration y is −q2·p4·(q2·q3 + 4·q3·p3·y + p3·p4·y²)/Del². -/
theorem deriv_local_exponent_wrt_oxygen_concentration (y p3 p4 q2 q3 Del : ℝ) (hy : 0 < y) (hp3 : 0 < p3) (hp4 : 0 < p4) (hq2 : 0 < q2)
    (hq3 : 0 < q3) (eDel : Del = q2 * q3 + q2 * p4 * y + p3 * p4 * y ^ 2) :
    deriv (fun y ↦ 2 + q2 * (2 * q3 + p4 * y) / (q2 * q3 + q2 * p4 * y + p3 * p4 * y ^ 2)) y = (-q2) * p4 * (q2 * q3 + 4 * q3 * p3 * y + p3 * p4 * y ^ 2) / Del ^ 2 := by
  subst eDel
  have hder : HasDerivAt (fun y ↦ 2 + q2 * (2 * q3 + p4 * y) / (q2 * q3 + q2 * p4 * y + p3 * p4 * y ^ 2)) _ y :=
    (((((hasDerivAt_id' _).const_mul p4).const_add (2 * q3)).const_mul q2).fun_div ((((hasDerivAt_id' _).const_mul (q2 * p4)).const_add (q2 * q3)).fun_add (((hasDerivAt_id' _).fun_pow 2).const_mul (p3 * p4))) (by positivity)).const_add 2
  rw [hder.deriv]
  ring

/-- If O₂ and O₃ have the same capture constant p3 and the same dissociation constant ep·p3·y, the local exponent n equals 2 + ep·(1 + 2·ep)/(1 + ep + ep²). -/
theorem local_exponent_for_equal_capture_and_equal_dissociation_constants (y p3 ep : ℝ) (hy : 0 < y) (hp3 : 0 < p3) (hep : 0 < ep) :
    2 + ep * p3 * y * (2 * (ep * p3 * y) + p3 * y) / (ep * p3 * y * (ep * p3 * y) + ep * p3 * y * p3 * y + p3 * p3 * y ^ 2) = 2 + ep * (1 + 2 * ep) / (1 + ep + ep ^ 2) := by
  field_simp
  ring

end LocalExponentOfTheThermalDonor
